import Mathlib

/-!
# Diamagnetic drift and growth ratio in the collisionless Simon–Hoh instability

In a planar magnetron gap, x is the position towards the target, the uniform electric field Es points along +x and the uniform magnetic field Bs along +z. The unperturbed density is nb = n0·exp(x/Ls), with n0 its value at x = 0 and Ls the gradient length. Electrons (charge −es) are collisionless, magnetised and without inertia, at uniform temperature Ts in energy units. Ions (charge +es, mass Ms) are cold, collisionless and unmagnetised, with their background at rest. Small quasineutral electrostatic waves run along y with wavenumber k. wE = −k·Es/Bs is k times the electric drift velocity along y, and wS = −k·Ts/(es·Bs·Ls) is k times the electron diamagnetic drift velocity along y. With the squared ion sound speed Ts/Ms, a wave can grow when 4·wE·wS exceeds k²·Ts/Ms.
-/

open Real

namespace DiamagneticDriftAndGrowthRatioIn

/-- For electrons moving along y at the diamagnetic drift velocity wS/k, the x component of the magnetic force per unit volume equals the electron pressure gradient, Ts times the x-derivative of the density. -/
theorem magnetic_force_at_diamagnetic_drift_eq_pressure_gradient (x k n0 Bs Ls es Ts nb wS : ℝ) (hx : 0 < x) (hk : 0 < k) (hn0 : 0 < n0) (hBs : 0 < Bs)
    (hLs : 0 < Ls) (hes : 0 < es) (hTs : 0 < Ts) (enb : nb = n0 * exp (x / Ls))
    (ewS : wS = (-k) * Ts / (es * Bs * Ls)) :
    (-es) * nb * (wS / k) * Bs = Ts * deriv (fun x ↦ n0 * exp (x / Ls)) x := by
  subst ewS enb
  have hder : HasDerivAt (fun x ↦ n0 * exp (x / Ls)) _ x :=
    ((hasDerivAt_id' _).div_const Ls).exp.const_mul n0
  rw [hder.deriv]
  field_simp

/-- The ratio of 4·wE·wS to k² times the squared ion sound speed equals 4·Ms·Es/(es·Bs²·Ls), which contains neither the wavenumber nor the electron temperature. -/
theorem growth_ratio_eq_field_and_gradient_form (k Es Bs Ls Ms es Ts wE wS : ℝ) (hk : 0 < k) (hEs : 0 < Es) (hBs : 0 < Bs) (hLs : 0 < Ls)
    (hMs : 0 < Ms) (hes : 0 < es) (hTs : 0 < Ts) (ewE : wE = (-k) * Es / Bs)
    (ewS : wS = (-k) * Ts / (es * Bs * Ls)) :
    4 * wE * wS / (k ^ 2 * Ts / Ms) = 4 * Ms * Es / (es * Bs ^ 2 * Ls) := by
  subst ewS ewE
  field_simp

end DiamagneticDriftAndGrowthRatioIn
